import Mathlib

/-!
# Camber rate of a co-fired bilayer

Two bonded layers, such as a tungsten paste on an alumina tape, shrink at different free rates during co-firing, and the sheet starts to bend equally in both in-plane directions. Each layer is uniform, isotropic and linearly viscous, with the same viscous Poisson ratio ν. The sheet is momentarily flat and free of outside loads, and its normals stay straight and normal.

Layer i has thickness hi and biaxial viscosity Bi, its uniaxial viscosity divided by 1 − ν. D is the free linear strain rate of layer 1 minus that of layer 2. Kc is the time derivative of the curvature, positive towards convex on the side of layer 1. ac is the strain rate of the interface minus the free strain rate of layer 2. QB is the common denominator of Kc and ac. The ratios are mr = h1/h2 and nr = B1/B2; g is Kc·(h1 + h2)/D, and qd is QB/(B2²·h2⁴).
-/

open Real

namespace CamberRateOfACoFired

/-- The camber rate equals the mismatch of the free strain rates divided by the total thickness, times a factor that contains only the thickness ratio and the viscosity ratio. -/
theorem camber_rate_in_terms_of_ratios (h1 h2 B1 B2 D QB Kc : ℝ) (hh1 : 0 < h1) (hh2 : 0 < h2) (hB1 : 0 < B1) (hB2 : 0 < B2)
    (hD : 0 < D)
    (eQB : QB = B1 ^ 2 * h1 ^ 4 + B2 ^ 2 * h2 ^ 4 + 2 * B1 * B2 * h1 * h2 * (2 * h1 ^ 2 + 3 * h1 * h2 + 2 * h2 ^ 2))
    (eKc : Kc = 6 * B1 * B2 * h1 * h2 * (h1 + h2) * D / QB) :
    Kc = 6 * (h1 / h2) * (B1 / B2) * (1 + h1 / h2) ^ 2 / ((h1 / h2) ^ 4 * (B1 / B2) ^ 2 + 2 * (h1 / h2) * (B1 / B2) * (2 * (h1 / h2) ^ 2 + 3 * (h1 / h2) + 2) + 1) * D / (h1 + h2) := by
  subst eKc eQB
  field_simp
  ring

/-- The camber factor g keeps its value when the thickness ratio and the viscosity ratio are both replaced by their reciprocals, as happens when the two layers exchange names. -/
theorem camber_factor_unchanged_by_exchanging_layers (mr nr qd g : ℝ) (hmr : 0 < mr) (hnr : 0 < nr)
    (eqd : qd = mr ^ 4 * nr ^ 2 + 2 * mr * nr * (2 * mr ^ 2 + 3 * mr + 2) + 1)
    (eg : g = 6 * mr * nr * (1 + mr) ^ 2 / qd) :
    6 * (1 / mr) * (1 / nr) * (1 + 1 / mr) ^ 2 / ((1 / mr) ^ 4 * (1 / nr) ^ 2 + 2 * (1 / mr) * (1 / nr) * (2 * (1 / mr) ^ 2 + 3 * (1 / mr) + 2) + 1) = g := by
  subst eg eqd
  field_simp
  ring

/-- The difference between 3/2 and the camber factor g equals 3(mr²·nr − 1)²/(2·qd). -/
theorem camber_factor_gap_to_three_halves (mr nr qd g : ℝ) (hmr : 0 < mr) (hnr : 0 < nr)
    (eqd : qd = mr ^ 4 * nr ^ 2 + 2 * mr * nr * (2 * mr ^ 2 + 3 * mr + 2) + 1)
    (eg : g = 6 * mr * nr * (1 + mr) ^ 2 / qd) :
    3 / 2 - g = 3 * (mr ^ 2 * nr - 1) ^ 2 / (2 * qd) := by
  subst eg eqd
  field_simp
  ring

/-- At a fixed thickness ratio mr, the viscosity ratios nr and 1/(mr⁴·nr) give the same camber factor g. -/
theorem camber_factor_same_for_partner_viscosity_ratio (mr nr qd g : ℝ) (hmr : 0 < mr) (hnr : 0 < nr)
    (eqd : qd = mr ^ 4 * nr ^ 2 + 2 * mr * nr * (2 * mr ^ 2 + 3 * mr + 2) + 1)
    (eg : g = 6 * mr * nr * (1 + mr) ^ 2 / qd) :
    6 * mr * (1 / (mr ^ 4 * nr)) * (1 + mr) ^ 2 / (mr ^ 4 * (1 / (mr ^ 4 * nr)) ^ 2 + 2 * mr * (1 / (mr ^ 4 * nr)) * (2 * mr ^ 2 + 3 * mr + 2) + 1) = g := by
  subst eg eqd
  field_simp
  ring

/-- The strain rate of the interface, measured from the free strain rate of layer 2, equals the mismatch D times a factor that contains only the thickness ratio and the viscosity ratio. -/
theorem interface_strain_rate_in_terms_of_ratios (h1 h2 B1 B2 D QB ac : ℝ) (hh1 : 0 < h1) (hh2 : 0 < h2) (hB1 : 0 < B1) (hB2 : 0 < B2)
    (hD : 0 < D)
    (eQB : QB = B1 ^ 2 * h1 ^ 4 + B2 ^ 2 * h2 ^ 4 + 2 * B1 * B2 * h1 * h2 * (2 * h1 ^ 2 + 3 * h1 * h2 + 2 * h2 ^ 2))
    (eac : ac = B1 * h1 * D * (B1 * h1 ^ 3 + 3 * B2 * h1 * h2 ^ 2 + 4 * B2 * h2 ^ 3) / QB) :
    ac = h1 / h2 * (B1 / B2) * ((h1 / h2) ^ 3 * (B1 / B2) + 3 * (h1 / h2) + 4) / ((h1 / h2) ^ 4 * (B1 / B2) ^ 2 + 2 * (h1 / h2) * (B1 / B2) * (2 * (h1 / h2) ^ 2 + 3 * (h1 / h2) + 2) + 1) * D := by
  subst eac eQB
  field_simp
  ring

end CamberRateOfACoFired
